import Mathlib

/-!
# Phase exponents in the reduced matrix element of Cᵏ between spinor spherical harmonics

The reduced matrix element of Cᵏ between spinor spherical harmonics a and b (orbital momentum coupled first, Condon–Shortley phases) follows from Gaunt's formula and recoupling. The theorems concern the resulting exponents of −1, treated as real numbers.

Here la, lb are orbital and ja, jb total angular momenta; kk is the rank k; ma is a's total projection, nb is b's orbital projection, and mu is the shared spin projection. The exponent pa comes from converting both Clebsch–Gordan coefficients to 3j symbols and from Gaunt's factor (−1)^(la−(ma−mu)). The exponent pb comes from the 3j–6j contraction identity, rearranged to contain the same three 3j symbols.

After the spin sum, the reduced element is (−1)^(jb+kk+1/2)·T times a positive factor, where T is a 3j symbol times a 6j symbol. Evaluating T by a second contraction yields the phase (−1)^(ja+jb−1+la+lb).
-/

open Real

namespace PhaseExponentsInTheReducedMatrix

/-- In the sum over spin projections, the phase exponent pb of the contraction identity exceeds the phase exponent pa of the matrix element by (ja − ma) + (la + jb + kk + 1/2) + 2(lb − nb + 1). -/
theorem spin_sum_phase_exponent_difference (la lb ja jb kk ma nb mu pa pb : ℝ)
    (epa : pa = la - 1 / 2 + ma + (lb - 1 / 2 + nb + mu) + (la - (ma - mu)))
    (epb : pb = la + lb + 1 / 2 + mu - (ma - mu) - nb + (ja + 1 / 2 + la) + (la + kk + lb) + (lb + 1 / 2 + jb)) :
    pb - pa = ja - ma + (la + jb + kk + 1 / 2) + 2 * (lb - nb + 1) := by
  subst epb epa
  ring

/-- The exponent jb + kk + 1/2 from the spin sum and the exponent ja + jb − 1 + la + lb from evaluating T add up to (ja + 1/2) + (2jb − 1) + (la + kk + lb). -/
theorem total_phase_exponent_regrouping (la lb ja jb kk : ℝ) :
    jb + kk + 1 / 2 + (ja + jb - 1 + la + lb) = ja + 1 / 2 + (2 * jb - 1) + (la + kk + lb) := by
  ring

end PhaseExponentsInTheReducedMatrix
